import Mathlib

/-!
# Energy gain and charge transfer of a dative surface bond in a two-orbital model

A dative surface bond is modelled by two orthonormal orbitals, an adsorbate's lone pair (donor) and an empty surface orbital (acceptor), with independent electrons and fixed nuclei. The donor level is eD, the acceptor level eD + G with G > 0, and their coupling matrix element is −b with b > 0. The coupled levels, taken as given, are Em = eD + (G − W)/2 (bonding) and Ep = eD + (G + W)/2 (antibonding), with splitting W = √(G² + 4b²). For two electrons in the bonding orbital, dE = W − G is the energy gain, qs = 1 − G/W the charge transfer (mean number of electrons in the acceptor), and ps = 2b/W the bond order (twice the product of the orbital's coefficients). In the occupation probabilities, u denotes the charge transfer as a free variable.
-/

open Real

namespace EnergyGainAndChargeTransferOf

/-- Two electrons in the bonding level lie lower in energy than two electrons in the uncoupled donor level by dE = W − G. -/
theorem electron_pair_energy_gain (G b eD W Em dE : ℝ) (hG : 0 < G) (hb : 0 < b) (eW : W = √(G ^ 2 + 4 * b ^ 2))
    (eEm : Em = eD + (G - W) / 2) (edE : dE = W - G) :
    2 * eD - 2 * Em = dE := by
  subst edE eEm eW
  ring

/-- With two electrons in the bonding level and one in the antibonding level, the energy lies dE/2 below 3·eD + G, the energy of an uncoupled lone pair and a half-filled acceptor. -/
theorem half_filled_acceptor_gives_half_the_gain (G b eD W Em Ep dE : ℝ) (hG : 0 < G) (hb : 0 < b) (eW : W = √(G ^ 2 + 4 * b ^ 2))
    (eEm : Em = eD + (G - W) / 2) (eEp : Ep = eD + (G + W) / 2) (edE : dE = W - G) :
    3 * eD + G - (2 * Em + Ep) = dE / 2 := by
  subst edE eEp eEm eW
  ring

/-- The expressions (1 − u/2)², u(1 − u/2) and u²/4 for the probabilities of zero, one and two electrons in the acceptor sum to 1. -/
theorem acceptor_occupation_probabilities_sum_to_one (u : ℝ) (hu : 0 < u) :
    (1 - u / 2) ^ 2 + u * (1 - u / 2) + u ^ 2 / 4 = 1 := by
  ring

/-- With probability u(1 − u/2) for one electron and u²/4 for two, the mean number of electrons in the acceptor is u. -/
theorem mean_acceptor_occupation_eq_transfer (u : ℝ) (hu : 0 < u) :
    u * (1 - u / 2) + 2 * u ^ 2 / 4 = u := by
  ring

/-- The lowering 2b·ps due to the coupling, minus the cost G·qs of promoting qs electrons across the gap, equals the energy gain dE. -/
theorem coupling_term_minus_promotion_cost_eq_gain (G b W dE ps qs : ℝ) (hG : 0 < G) (hb : 0 < b) (eW : W = √(G ^ 2 + 4 * b ^ 2))
    (edE : dE = W - G) (eps : ps = 2 * b / W) (eqs : qs = 1 - G / W) :
    2 * b * ps - G * qs = dE := by
  subst eqs eps edE eW
  grind

/-- At fixed gap G, the derivative of the energy gain √(G² + 4b²) − G with respect to b is twice the bond order ps. -/
theorem gain_deriv_coupling_eq_twice_bond_order (G b W ps : ℝ) (hG : 0 < G) (hb : 0 < b) (eW : W = √(G ^ 2 + 4 * b ^ 2))
    (eps : ps = 2 * b / W) :
    deriv (fun b ↦ √(G ^ 2 + 4 * b ^ 2) - G) b = 2 * ps := by
  subst eps eW
  have hder : HasDerivAt (fun b ↦ √(G ^ 2 + 4 * b ^ 2) - G) _ b :=
    (((((hasDerivAt_id' _).fun_pow 2).const_mul 4).const_add (G ^ 2)).sqrt (by positivity)).sub_const G
  rw [hder.deriv]
  ring

/-- At fixed gap G, the derivative of the charge transfer 1 − G/√(G² + 4b²) with respect to b is 4bG/W³. -/
theorem charge_transfer_deriv_coupling (G b W : ℝ) (hG : 0 < G) (hb : 0 < b) (eW : W = √(G ^ 2 + 4 * b ^ 2)) :
    deriv (fun b ↦ 1 - G / √(G ^ 2 + 4 * b ^ 2)) b = 4 * b * G / W ^ 3 := by
  subst eW
  have hder : HasDerivAt (fun b ↦ 1 - G / √(G ^ 2 + 4 * b ^ 2)) _ b :=
    ((hasDerivAt_const _ G).fun_div (((((hasDerivAt_id' _).fun_pow 2).const_mul 4).const_add (G ^ 2)).sqrt (by positivity)) (by positivity)).const_sub 1
  rw [hder.deriv]
  ring

/-- The energy gain dE divided by the splitting W of the coupled levels equals the charge transfer qs. -/
theorem gain_div_splitting_eq_charge_transfer (G b W dE qs : ℝ) (hG : 0 < G) (hb : 0 < b) (eW : W = √(G ^ 2 + 4 * b ^ 2))
    (edE : dE = W - G) (eqs : qs = 1 - G / W) :
    dE / W = qs := by
  subst eqs edE eW
  field_simp

end EnergyGainAndChargeTransferOf
